import Mathlib

/-!
# First-order level shifts in a slightly spheroidal quantum dot

An electron in a single isotropic parabolic band is confined by a hard wall to a quantum dot. The dot is a slightly deformed sphere of radius R, with semi-axis R(1 + 2β/3) along its symmetry axis z and semi-axes R(1 − β/3) across it. Spin is left out. To first order in β, a level of the sphere with energy E, measured from the band edge, shifts by (2β/3)·E·(1 − 3⟨cos²θ⟩), provided no other shell has the same energy. Here θ is the polar angle from z, and the mean is taken in the spherical harmonic Y_lm. In the theorems, l is the orbital angular momentum quantum number and m is the angular momentum about z in units of ħ; both are treated as positive real numbers.
-/

open Real

namespace FirstOrderLevelShiftsInA

/-- The squared coefficients of Y_(l+1,m) and Y_(l−1,m) in the recurrence for cos θ · Y_lm add up to the single fraction for ⟨cos²θ⟩. -/
theorem sum_of_squared_recurrence_coefficients_eq_mean_cos_sq (l m : ℝ) (hl : 0 < l) (hm : 0 < m) (hne : (2 * l - 1) * (2 * l + 1) ≠ 0)
    (hne1 : (2 * l - 1) * (2 * l + 3) ≠ 0) :
    ((l + 1) ^ 2 - m ^ 2) / ((2 * l + 1) * (2 * l + 3)) + (l ^ 2 - m ^ 2) / ((2 * l - 1) * (2 * l + 1)) = (2 * l * (l + 1) - 1 - 2 * m ^ 2) / ((2 * l - 1) * (2 * l + 3)) := by
  grind

/-- With the single fraction for ⟨cos²θ⟩ inserted, the first-order level shift in units of βE equals 4[m² − l(l + 1)/3] / [(2l − 1)(2l + 3)]. -/
theorem first_order_shift_coefficient_eq (l m : ℝ) (hl : 0 < l) (hm : 0 < m) (hne : (2 * l - 1) * (2 * l + 3) ≠ 0) :
    2 / 3 * (1 - 3 * (2 * l * (l + 1) - 1 - 2 * m ^ 2) / ((2 * l - 1) * (2 * l + 3))) = 4 * (m ^ 2 - l * (l + 1) / 3) / ((2 * l - 1) * (2 * l + 3)) := by
  grind

end FirstOrderLevelShiftsInA
